import Mathlib

/-!
# Gain and maximum oscillation frequency of a field-effect transistor circuit

The small-signal circuit of a field-effect transistor, with the source terminal common to both ports, has transconductance sg, gate–source capacitance cs, a resistance si in series with cs, gate resistance sr and source resistance ss. In the first theorem the output conductance is t·sd and the gate–drain capacitance is t·cd, with a common dimensionless scale factor t. In the second the output conductance is sd itself, and w is the angular frequency.

Two formulas are taken as premises. One is the closed expression for 1/U, the reciprocal of Mason's unilateral gain. The other is the approximation f_max ≃ f_T/(2√S) for the maximum oscillation frequency. Here S is the output conductance times (sr + si + ss), plus 2πf_T times sr times the gate–drain capacitance, and 2πf_T is sg divided by the sum of the two capacitances.
-/

open Real

namespace GainAndMaximumOscillationFrequencyOf

/-- The sum S under the root of the approximate f_max, as a function of the common scale factor t of output conductance and gate–drain capacitance, has the derivative sd·(sr + si + ss) + sr·sg·cd/cs at t = 0. -/
theorem deriv_fmax_root_sum_at_zero_scale (sg sd si ss sr cs cd : ℝ) (hsg : 0 < sg) (hsd : 0 < sd) (hsi : 0 < si) (hss : 0 < ss)
    (hsr : 0 < sr) (hcs : 0 < cs) (hcd : 0 < cd) (hne : cs + 0 * cd ≠ 0) :
    deriv (fun t ↦ t * sd * (sr + si + ss) + sg / (cs + t * cd) * sr * (t * cd)) 0 = sd * (sr + si + ss) + sr * sg * cd / cs := by
  have hder : HasDerivAt (fun t ↦ t * sd * (sr + si + ss) + sg / (cs + t * cd) * sr * (t * cd)) _ 0 :=
    (((hasDerivAt_id' _).mul_const sd).mul_const (sr + si + ss)).fun_add ((((hasDerivAt_const _ sg).fun_div (((hasDerivAt_id' _).mul_const cd).const_add cs) (by positivity)).mul_const sr).fun_mul ((hasDerivAt_id' _).mul_const cd))
  rw [hder.deriv]
  ring

/-- With gate resistance, source resistance and gate–drain capacitance set to zero, the expression for 1/U reduces to 4·w²·si·sd/(sg/cs)². -/
theorem inverse_unilateral_gain_of_intrinsic_unilateral_device (sg sd si cs w : ℝ) (hsg : 0 < sg) (hsd : 0 < sd) (hsi : 0 < si) (hcs : 0 < cs)
    (hw : 0 < w) :
    4 * w ^ 2 / sg ^ 2 * (cs ^ 2 * sd * (si + 0 + sd * si * 0) + 0 * (sd * (cs + 0) + sg * 0) * (cs + 0 + 0 * (sd * (cs + 0) + sg * 0)) + w ^ 2 * 0 * cs ^ 2 * 0 ^ 2 * (1 + sd * si) * (si + 0 + sd * si * 0)) = 4 * w ^ 2 * si * sd / (sg / cs) ^ 2 := by
  field_simp
  ring

end GainAndMaximumOscillationFrequencyOf
